import Mathlib

/-!
# Logarithmic voltage droop of a floating capacitor from dielectric absorption

A capacitor with immediate capacitance C has a linear, causal, time-independent dielectric. After a voltage step, its slow charge per volt at time t is B·ln(t/t₀) beyond a short cutoff time t₀, where the constant B is a capacitance. The initially relaxed capacitor is held at voltage V₀ > 0 for a write time t_w ≥ t₀, then floats with conserved charge for a hold time t_h. To first order in B/C, it loses the voltage V₀(B/C)·ln(1 + t_h/t_w). The theorems differentiate these two expressions.

In the first theorem, x is the time t since the step, a is the cutoff t₀, and g is B. In the second, a is the write time t_w, u is the hold time t_h, and g is V₀B/C. All these quantities are positive, and log is the natural logarithm.
-/

open Real

namespace LogarithmicVoltageDroopOfAFloating

/-- The derivative of the logarithmic slow charge per volt, g·ln(x/a), with respect to the time x since the step is g/x, the relaxation current per volt. -/
theorem slow_charge_time_derivative (x a g : ℝ) (hx : 0 < x) (ha : 0 < a) (hg : 0 < g) :
    deriv (fun x ↦ g * log (x / a)) x = g / x := by
  have hder : HasDerivAt (fun x ↦ g * log (x / a)) _ x :=
    (((hasDerivAt_id' _).div_const a).log (by positivity)).const_mul g
  rw [hder.deriv]
  field_simp

/-- At fixed hold time u, the derivative of the first-order voltage loss g·ln(1 + u/a) with respect to the write time a is −g·u/(a(a + u)). -/
theorem first_order_droop_write_time_derivative (a u g : ℝ) (ha : 0 < a) (hu : 0 < u) (hg : 0 < g) :
    deriv (fun a ↦ g * log (1 + u / a)) a = (-g) * u / (a * (a + u)) := by
  have hder : HasDerivAt (fun a ↦ g * log (1 + u / a)) _ a :=
    ((((hasDerivAt_const _ u).fun_div (hasDerivAt_id' _) (by positivity)).const_add 1).log (by positivity)).const_mul g
  rw [hder.deriv]
  field_simp
  ring

end LogarithmicVoltageDroopOfAFloating
